import Mathlib

/-!
# Pinned two-dimensional Wigner crystal: force variance, pinning frequency and the effect of a single donor

A triangular two-dimensional crystal of electrons (mass m1, sheet density n1, repulsion C1/r) is pinned by donors in a plane at setback d1, whose density fluctuations are Gaussian white noise of strength N1. The shear modulus is μ = eta1·C1·n1^(3/2) and the shortest reciprocal vectors have length G = g1·√n1, with numerical constants eta1 and g1.

The following are premises. The pinning force variance is Δ = 2π²·n1²·N1·C1²·Z, where Z = Σ exp(−2|Q|·d1) over nonzero reciprocal vectors Q. Modelling pinning as a uniform spring gives the angular pinning frequency ω₀ through ω₀² = μ/(n1·m1·R_c²), with Larkin length R_c. For G·d1 ≪ 1, to leading order, Z = 1/(8π·n1·d1²) and R_c = eta1·√(32/3)·n1·d1²/√N1. For G·d1 ≫ 1, Z ≈ 6·exp(−2G·d1), and a single donor raises the electron density beneath it by 1/(2π·d1²). The variable y1 is a change in electron density.
-/

open Real

namespace PinnedTwoDimensionalWignerCrystalForce

/-- Inserting the leading small-setback form Z = 1/(8π·n1·d1²) into the pinning force variance gives Δ = π·n1·N1·C1²/(4·d1²). -/
theorem force_variance_at_small_setback (d1 n1 N1 C1 : ℝ) (hd1 : 0 < d1) (hn1 : 0 < n1) (hN1 : 0 < N1) (hC1 : 0 < C1) :
    2 * π ^ 2 * n1 ^ 2 * N1 * C1 ^ 2 / (8 * π * n1 * d1 ^ 2) = π * n1 * N1 * C1 ^ 2 / (4 * d1 ^ 2) := by
  field_simp
  ring

/-- Inserting the shear modulus and the leading small-setback Larkin length into ω₀² = μ/(n1·m1·R_c²) gives ω₀² = 3·C1·N1/(32·eta1·m1·n1^(3/2)·d1⁴). -/
theorem pinning_frequency_squared_at_small_setback (d1 n1 N1 C1 m1 eta1 : ℝ) (hd1 : 0 < d1) (hn1 : 0 < n1) (hN1 : 0 < N1) (hC1 : 0 < C1)
    (hm1 : 0 < m1) (heta1 : 0 < eta1) :
    eta1 * C1 * (√n1) ^ 3 / (n1 * m1) / (eta1 * √(32 / 3) * n1 * d1 ^ 2 / √N1) ^ 2 = 3 * C1 * N1 / (32 * eta1 * m1 * (√n1) ^ 3 * d1 ^ 4) := by
  grind

/-- The derivative of the exponent 2G·d1 with respect to the electron density at n1, multiplied by the density increase 1/(2π·d1²) beneath a single donor, equals g1²/(2π·G·d1). -/
theorem first_order_exponent_shift_from_single_donor (d1 n1 g1 : ℝ) (hd1 : 0 < d1) (hn1 : 0 < n1) (hg1 : 0 < g1) :
    deriv (fun y1 ↦ 2 * g1 * √(n1 + y1) * d1) 0 / (2 * π * d1 ^ 2) = g1 ^ 2 / (2 * π * g1 * √n1 * d1) := by
  have hder : HasDerivAt (fun y1 ↦ 2 * g1 * √(n1 + y1) * d1) _ 0 :=
    ((((hasDerivAt_id' _).const_add n1).sqrt (by positivity)).const_mul (2 * g1)).mul_const d1
  rw [hder.deriv]
  field_simp
  ring

end PinnedTwoDimensionalWignerCrystalForce
